import Mathlib

/-!
# Local energy and its variance for a two-electron ion with a Jastrow factor

Two electrons around nuclear charge Zs (atomic units) have wavefunction Ψ = exp(cc·r₁₂)Φ, with Φ the 1s² determinant of orbital exponent zt; dd = zt−Zs. The local energy HΨ/Ψ is −zt²−cc²+zt·w, where w = dd·a+(1−2cc)b+cc·g, a = (1/r₁+1/r₂)/zt, b = 1/(zt·r₁₂), g = (r₁+r₂)(1−cos θ)/r₁₂, and θ is the angle between the positions (xa,ya,za) and (xb,yb,zb).

The electron–nucleus distances r₁, r₂ appear as ra, rb or ru, rv; the electron separation r₁₂ as rab or rw; g as gc or gv. Further, s = r₁+r₂, x = r₁₂/s, y = (r₁−r₂)/r₁₂, Pq = 1−x²y². Odd m indexes the series 1/Pq = Σ(xy)^(m−1).

Averages ⟨…⟩ are over Φ²; those of a, b, g and their products are taken as given. Here w1 = ⟨w⟩, w2 = ⟨w²⟩, Kc = ⟨g²⟩ = 15π²/8−50/3, Lc = 16·ln2−10. The local-energy variance is zt²·Qf. At its minimising value cc = cstar, Qf has coefficients q0, q1, q2 in powers of dd.
-/

open Real

namespace LocalEnergyAndItsVarianceFor

/-- For nonzero distances, the difference of the electrons' radial unit vectors, projected on the unit vector from electron 2 to electron 1, equals g = (r₁ + r₂)(1 − cos θ)/r₁₂. -/
theorem unit_vector_projection_eq_angular_form (xa ya za xb yb zb ra rab rb gc : ℝ) (hne : rab ≠ 0) (hne1 : ra * rb ≠ 0) (hne2 : ra ≠ 0)
    (hne3 : rb ≠ 0) (era : ra = √(xa ^ 2 + ya ^ 2 + za ^ 2))
    (erab : rab = √((xa - xb) ^ 2 + (ya - yb) ^ 2 + (za - zb) ^ 2))
    (erb : rb = √(xb ^ 2 + yb ^ 2 + zb ^ 2))
    (egc : gc = (ra + rb) * (1 - (xa * xb + ya * yb + za * zb) / (ra * rb)) / rab) :
    ((xa / ra - xb / rb) * (xa - xb) + (ya / ra - yb / rb) * (ya - yb) + (za / ra - zb / rb) * (za - zb)) / rab = gc := by
  subst egc erb erab era
  grind

/-- With r₁ = s(1 + xy)/2 and r₂ = s(1 − xy)/2, the sum 1/r₁ + 1/r₂ equals 4/(s·Pq). -/
theorem inverse_radii_sum_in_scaled_coordinates (x y s Pq ru rv : ℝ) (hx : 0 < x) (hy : 0 < y) (hs : 0 < s) (hne : rv ≠ 0)
    (hne1 : s * Pq ≠ 0) (ePq : Pq = 1 - x ^ 2 * y ^ 2) (eru : ru = s * (1 + x * y) / 2)
    (erv : rv = s * (1 - x * y) / 2) :
    1 / ru + 1 / rv = 4 / (s * Pq) := by
  subst erv eru ePq
  grind

/-- With cos θ written by the law of cosines and the three distances expressed in s, x and y, the term g equals 2x(1 − y²)/Pq. -/
theorem angular_term_in_scaled_coordinates (x y s Pq gv ru rv rw : ℝ) (hx : 0 < x) (hy : 0 < y) (hs : 0 < s) (hne : Pq ≠ 0)
    (hne1 : 2 * ru * rv ≠ 0) (ePq : Pq = 1 - x ^ 2 * y ^ 2)
    (egv : gv = 2 * x * (1 - y ^ 2) / Pq) (eru : ru = s * (1 + x * y) / 2)
    (erv : rv = s * (1 - x * y) / 2) (erw : rw = s * x) :
    (ru + rv) * (1 - (ru ^ 2 + rv ^ 2 - rw ^ 2) / (2 * ru * rv)) / rw = gv := by
  subst erw erv eru egv ePq
  grind

/-- For m > 0, the term 12(1/m − 1/(m + 2))/(m + 3) of the series for ⟨ag⟩ equals 24/[m(m + 2)(m + 3)]. -/
theorem ag_series_term_as_single_fraction (m : ℝ) (hm : 0 < m) :
    12 * (1 / m - 1 / (m + 2)) / (m + 3) = 24 / (m * (m + 2) * (m + 3)) := by
  field_simp
  ring

/-- For m > 0, the term 24/[m(m + 2)(m + 3)] of the series for ⟨ag⟩ has the partial fraction decomposition 4[1/m − 3/(m + 2) + 2/(m + 3)]. -/
theorem ag_series_term_partial_fractions (m : ℝ) (hm : 0 < m) :
    24 / (m * (m + 2) * (m + 3)) = 4 * (1 / m - 3 / (m + 2) + 2 / (m + 3)) := by
  field_simp
  ring

/-- For m > 0, the term 15(1/m − 2/(m + 2) + 1/(m + 4))/(m + 4) of the series for ⟨g²⟩ equals 120/[m(m + 2)(m + 4)²]. -/
theorem g_squared_series_term_as_single_fraction (m : ℝ) (hm : 0 < m) :
    15 * (1 / m - 2 / (m + 2) + 1 / (m + 4)) / (m + 4) = 120 / (m * (m + 2) * (m + 4) ^ 2) := by
  field_simp
  ring

/-- For m > 0, the term 120/[m(m + 2)(m + 4)²] of the series for ⟨g²⟩ has the partial fraction decomposition 15[1/(4m) − 1/(m + 2) + 3/(4(m + 4)) + 1/(m + 4)²]. -/
theorem g_squared_series_term_partial_fractions (m : ℝ) (hm : 0 < m) :
    120 / (m * (m + 2) * (m + 4) ^ 2) = 15 * (1 / (4 * m) - 1 / (m + 2) + 3 / (4 * (m + 4)) + 1 / (m + 4) ^ 2) := by
  field_simp
  ring

/-- With ⟨a⟩ = 2, ⟨b⟩ = 5/8 and ⟨g⟩ = 5/4 inserted, the terms in the Jastrow strength cc cancel in the mean of w, leaving 2dd + 5/8. -/
theorem mean_w_independent_of_jastrow_strength (cc dd w1 : ℝ) (hcc : 0 < cc) (ew1 : w1 = 2 * dd + (1 - 2 * cc) * 5 / 8 + cc * 5 / 4) :
    w1 = 2 * dd + 5 / 8 := by
  subst ew1
  ring

/-- With the given averages of the squares and products of a, b and g inserted, the mean square of w collects to 6dd² + 3dd + 2/3 − (4/3 + Lc·dd)cc + Kc·cc². -/
theorem mean_square_w_collected (cc dd Kc Lc w2 : ℝ) (hcc : 0 < cc) (eKc : Kc = 15 * π ^ 2 / 8 - 50 / 3)
    (eLc : Lc = 16 * log 2 - 10)
    (ew2 : w2 = 6 * dd ^ 2 + 2 / 3 * (1 - 2 * cc) ^ 2 + Kc * cc ^ 2 + 2 * dd * (1 - 2 * cc) * (3 / 2) + 2 * dd * cc * 8 * (1 - log 2) + 2 * cc * (1 - 2 * cc) * (2 / 3)) :
    w2 = 6 * dd ^ 2 + 3 * dd + 2 / 3 - (4 / 3 + Lc * dd) * cc + Kc * cc ^ 2 := by
  subst ew2 eLc eKc
  ring

/-- With the given averages inserted, the variance ⟨w²⟩ − ⟨w⟩² equals Qf = 2dd² + dd/2 + 53/192 − (4/3 + Lc·dd)cc + Kc·cc². -/
theorem variance_w_closed_form (cc dd Kc Lc Qf w1 w2 : ℝ) (hcc : 0 < cc) (eKc : Kc = 15 * π ^ 2 / 8 - 50 / 3)
    (eLc : Lc = 16 * log 2 - 10)
    (eQf : Qf = 2 * dd ^ 2 + dd / 2 + 53 / 192 - (4 / 3 + Lc * dd) * cc + Kc * cc ^ 2)
    (ew1 : w1 = 2 * dd + (1 - 2 * cc) * 5 / 8 + cc * 5 / 4)
    (ew2 : w2 = 6 * dd ^ 2 + 2 / 3 * (1 - 2 * cc) ^ 2 + Kc * cc ^ 2 + 2 * dd * (1 - 2 * cc) * (3 / 2) + 2 * dd * cc * 8 * (1 - log 2) + 2 * cc * (1 - 2 * cc) * (2 / 3)) :
    w2 - w1 ^ 2 = Qf := by
  subst ew2 ew1 eQf eLc eKc
  ring

/-- With the given averages of a, b and g inserted, the mean local energy −zt² − cc² + zt⟨w⟩ equals zt² − 2Zs·zt + 5zt/8 − cc². -/
theorem mean_local_energy_closed_form (zt cc Zs : ℝ) (hzt : 0 < zt) (hcc : 0 < cc) (hZs : 0 < Zs) :
    (-zt ^ 2) - cc ^ 2 + zt * (2 * (zt - Zs) + (1 - 2 * cc) * 5 / 8 + cc * 5 / 4) = zt ^ 2 - 2 * Zs * zt + 5 * zt / 8 - cc ^ 2 := by
  ring

/-- At the Jastrow strength cstar = (4/3 + Lc·dd)/(2Kc), the closed form for the variance of w equals q2·dd² + q1·dd + q0, with q2 = 2 − Lc²/(4Kc), q1 = 1/2 − 2Lc/(3Kc) and q0 = 53/192 − 4/(9Kc). -/
theorem variance_w_at_cstar_quadratic_in_exponent_shift (dd Kc Lc cstar q0 q1 q2 : ℝ) (hne : 2 * Kc ≠ 0) (hne1 : 9 * Kc ≠ 0) (hne2 : 3 * Kc ≠ 0)
    (hne3 : 4 * Kc ≠ 0) (eKc : Kc = 15 * π ^ 2 / 8 - 50 / 3) (eLc : Lc = 16 * log 2 - 10)
    (ecstar : cstar = (4 / 3 + Lc * dd) / (2 * Kc)) (eq0 : q0 = 53 / 192 - 4 / (9 * Kc))
    (eq1 : q1 = 1 / 2 - 2 * Lc / (3 * Kc)) (eq2 : q2 = 2 - Lc ^ 2 / (4 * Kc)) :
    2 * dd ^ 2 + dd / 2 + 53 / 192 - (4 / 3 + (16 * log 2 - 10) * dd) * cstar + (15 * π ^ 2 / 8 - 50 / 3) * cstar ^ 2 = q2 * dd ^ 2 + q1 * dd + q0 := by
  subst eq2 eq1 eq0 ecstar eLc eKc
  field_simp
  ring

end LocalEnergyAndItsVarianceFor
